import Mathlib

/-!
# Expected count of nucleation events for a film that crystallises from one interface

An amorphous film lies on a flat electrode. From time zero, nucleation events occur only at the electrode, as a Poisson process with constant rate Js per unit area. Crystal fronts advance along their normals at constant speed v. A point at height z above the electrode is amorphous at time t exactly when no event has occurred early and close enough for a freely growing front to reach it. For z < vt, the expected number of such events is

N = π·Js·(v²t³/3 − z²t + 2z³/(3v)),

and the amorphous fraction of the plane at height z is exp(−N). The theorems take this expression as given, factorise it and differentiate it. They assume that z, t, v and Js are positive; the expression represents the expected count where z < vt.
-/

open Real

namespace ExpectedCountOfNucleationEventsFor

/-- The expression for the expected event count, π·Js·(v²t³/3 − z²t + 2z³/(3v)), equals (π·Js/(3v))·(vt − z)²·(vt + 2z). -/
theorem expected_event_count_factorises (z t v Js : ℝ) (hz : 0 < z) (ht : 0 < t) (hv : 0 < v) (hJs : 0 < Js) :
    π * Js * (v ^ 2 * t ^ 3 / 3 - z ^ 2 * t + 2 * z ^ 3 / (3 * v)) = π * Js / (3 * v) * (v * t - z) ^ 2 * (v * t + 2 * z) := by
  field_simp
  ring

/-- At fixed time t, the derivative of the factorised expression for the expected event count with respect to the height z is −2π·Js·z·(t − z/v). -/
theorem expected_event_count_height_derivative (z t v Js : ℝ) (hz : 0 < z) (ht : 0 < t) (hv : 0 < v) (hJs : 0 < Js) :
    deriv (fun z ↦ π * Js / (3 * v) * (v * t - z) ^ 2 * (v * t + 2 * z)) z = (-2) * π * Js * z * (t - z / v) := by
  have hder : HasDerivAt (fun z ↦ π * Js / (3 * v) * (v * t - z) ^ 2 * (v * t + 2 * z)) _ z :=
    ((((hasDerivAt_id' _).const_sub (v * t)).fun_pow 2).const_mul (π * Js / (3 * v))).fun_mul (((hasDerivAt_id' _).const_mul 2).const_add (v * t))
  rw [hder.deriv]
  field_simp
  ring

/-- At fixed height z, the derivative of the factorised expression for the expected event count with respect to the time t is π·Js·(v²t² − z²). -/
theorem expected_event_count_time_derivative (z t v Js : ℝ) (hz : 0 < z) (ht : 0 < t) (hv : 0 < v) (hJs : 0 < Js) :
    deriv (fun t ↦ π * Js / (3 * v) * (v * t - z) ^ 2 * (v * t + 2 * z)) t = π * Js * (v ^ 2 * t ^ 2 - z ^ 2) := by
  have hder : HasDerivAt (fun t ↦ π * Js / (3 * v) * (v * t - z) ^ 2 * (v * t + 2 * z)) _ t :=
    (((((hasDerivAt_id' _).const_mul v).sub_const z).fun_pow 2).const_mul (π * Js / (3 * v))).fun_mul (((hasDerivAt_id' _).const_mul v).add_const (2 * z))
  rw [hder.deriv]
  field_simp
  ring

end ExpectedCountOfNucleationEventsFor
